import Mathlib

/-!
# Thermal decomposition of a solid that releases a gas

A solid decomposes into another solid and one mole of an ideal gas. The solids are pure, and their chemical potentials depend on temperature alone. Reaction quantities are per mole of gas.

t is the temperature, r the gas constant, q0 the standard pressure and x the partial pressure of the gas divided by q0. g is the standard reaction Gibbs energy, and n is the amount of gas released into an initially evacuated vessel with gas volume v. dh and ds are the standard reaction enthalpy and entropy, either constant or, where a reference temperature t0 appears, their values at t0. Beside t0, c is the constant reaction heat capacity. In the translational entropy, c is instead (2πm·k/h²)^(3/2)·k/q0, with molecular mass m, Boltzmann constant k and Planck constant h.
-/

open Real

namespace ThermalDecompositionOfASolidThat

/-- In a closed vessel at fixed temperature and volume, the derivative of the Helmholtz energy change with respect to the amount of released gas is g + r·t·log(p/q0), where p = n·r·t/v is the gas pressure. -/
theorem deriv_helmholtz_energy_wrt_released_gas (t r q0 n v g : ℝ) (ht : 0 < t) (hr : 0 < r) (hq0 : 0 < q0) (hn : 0 < n) (hv : 0 < v)
    (hg : 0 < g) :
    deriv (fun n ↦ n * (g + r * t * log (n * r * t / (v * q0)) - r * t)) n = g + r * t * log (n * r * t / (v * q0)) := by
  have hder : HasDerivAt (fun n ↦ n * (g + r * t * log (n * r * t / (v * q0)) - r * t)) _ n :=
    (hasDerivAt_id' _).fun_mul ((((((((hasDerivAt_id' _).mul_const r).mul_const t).div_const (v * q0)).log (by positivity)).const_mul (r * t)).const_add g).sub_const (r * t))
  rw [hder.deriv]
  field_simp
  ring

/-- For a constant reaction heat capacity, the temperature derivative of the logarithm of the decomposition pressure (relative to the standard pressure) is the reaction enthalpy at t divided by r·t². -/
theorem deriv_log_decomposition_pressure_wrt_temperature (t t0 r dh ds c : ℝ) (ht : 0 < t) (ht0 : 0 < t0) (hr : 0 < r) (hdh : 0 < dh)
    (hds : 0 < ds) (hc : 0 < c) :
    deriv (fun t ↦ (-(dh + c * (t - t0) - t * (ds + c * log (t / t0)))) / (r * t)) t = (dh + c * (t - t0)) / (r * t ^ 2) := by
  have hder : HasDerivAt (fun t ↦ (-(dh + c * (t - t0) - t * (ds + c * log (t / t0)))) / (r * t)) _ t :=
    (((((hasDerivAt_id' _).sub_const t0).const_mul c).const_add dh).fun_sub ((hasDerivAt_id' _).fun_mul (((((hasDerivAt_id' _).div_const t0).log (by positivity)).const_mul c).const_add ds))).fun_neg.fun_div ((hasDerivAt_id' _).const_mul r) (by positivity)
  rw [hder.deriv]
  field_simp
  ring

/-- The reaction Gibbs energy at temperature t equals ds − r·log x times the difference T − t. Here T = dh/(ds − r·log x), which is the decomposition temperature when it is positive. -/
theorem reaction_gibbs_energy_eq_mul_temperature_difference (t r dh ds x : ℝ) (ht : 0 < t) (hr : 0 < r) (hdh : 0 < dh) (hds : 0 < ds) (hx : 0 < x)
    (hne : ds - r * log x ≠ 0) :
    dh - t * ds + r * t * log x = (ds - r * log x) * (dh / (ds - r * log x) - t) := by
  field_simp
  ring

/-- The negative temperature derivative of the translational chemical potential at standard pressure, −r·t·log(c·t^(5/2)), is the Sackur–Tetrode entropy r·(5/2 + log(c·t^(5/2))). -/
theorem translational_entropy_from_chemical_potential (t r c : ℝ) (ht : 0 < t) (hr : 0 < r) (hc : 0 < c) :
    deriv (fun t ↦ r * t * log (c * (√t) ^ 5)) t = r * (5 / 2 + log (c * (√t) ^ 5)) := by
  have hder : HasDerivAt (fun t ↦ r * t * log (c * (√t) ^ 5)) _ t :=
    ((hasDerivAt_id' _).const_mul r).fun_mul (((((hasDerivAt_id' _).sqrt (by positivity)).fun_pow 5).const_mul c).log (by positivity))
  rw [hder.deriv]
  grind

end ThermalDecompositionOfASolidThat
